import Mathlib

/-!
# Scharfetter–Gummel, central and upwind fluxes for drift and diffusion

A charged species of density n has the one-dimensional flux Γ = vn − D1·dn/dx, with drift velocity v and diffusivity D1 constant on a grid interval of length h1. The densities at its left and right nodes are n1 and n2, and xi is the distance from the left node divided by h1. The cell Péclet number z = v·h1/D1 is taken positive, so v = z·D1/h1 and the left node is upstream. For constant flux, the profile is n1 + (n2 − n1)·g with g = (exp(z·xi) − 1)/(exp z − 1). The Scharfetter–Gummel flux is (D1/h1)[B(−z)·n1 − B(z)·n2], with Bernoulli function B(z) = z/(exp z − 1). Bp is B(z), and Az is its even part, (z/2)coth(z/2).

In the last theorem the drift velocity is −v1 < 0, S1 is a constant volume source, x = L1 is a closed boundary, and nlin is a density linear in x.
-/

open Real

namespace ScharfetterGummelCentralAndUpwindFluxes

/-- For positive z and xi, the derivative of the profile shape g with respect to xi is B(z)·exp(z·xi). -/
theorem profile_slope_eq_bernoulli_mul_exp (z xi Bp : ℝ) (hz : 0 < z) (hxi : 0 < xi) (hne : exp z - 1 ≠ 0)
    (eBp : Bp = z / (exp z - 1)) :
    deriv (fun xi ↦ (exp (z * xi) - 1) / (exp z - 1)) xi = Bp * exp (z * xi) := by
  subst eBp
  have hder : HasDerivAt (fun xi ↦ (exp (z * xi) - 1) / (exp z - 1)) _ xi :=
    (((hasDerivAt_id' _).const_mul z).exp.sub_const 1).div_const (exp z - 1)
  rw [hder.deriv]
  ring

/-- For z > 0, the Bernoulli function B(z) equals its even part (z/2)coth(z/2) minus z/2. -/
theorem bernoulli_eq_even_part_sub_half_peclet (z Az Bp : ℝ) (hz : 0 < z) (hne : exp z - 1 ≠ 0)
    (eAz : Az = z / 2 * (exp z + 1) / (exp z - 1)) (eBp : Bp = z / (exp z - 1)) :
    Az - z / 2 = Bp := by
  subst eBp eAz
  field_simp
  ring

/-- For z > 0, the upwind flux, whose drift term uses the upstream density n1, equals the central flux, whose drift term uses the mean density, with the diffusivity in the diffusion term replaced by D1·(1 + z/2). -/
theorem upwind_flux_eq_central_flux_with_enhanced_diffusivity (z D1 h1 n1 n2 : ℝ) (hz : 0 < z) (hD1 : 0 < D1) (hh1 : 0 < h1) (hn1 : 0 < n1)
    (hn2 : 0 < n2) :
    z * D1 / h1 * n1 - D1 * (n2 - n1) / h1 = z * D1 / h1 * (n1 + n2) / 2 - D1 * (1 + z / 2) * (n2 - n1) / h1 := by
  ring

/-- The central flux v·(n1 + n2)/2 − D1·(n2 − n1)/h1 equals (D1/h1)[(1 + z/2)·n1 − (1 − z/2)·n2]. -/
theorem central_flux_in_weighted_form (z D1 h1 n1 n2 : ℝ) (hz : 0 < z) (hD1 : 0 < D1) (hh1 : 0 < h1) (hn1 : 0 < n1)
    (hn2 : 0 < n2) :
    z * D1 / h1 * (n1 + n2) / 2 - D1 * (n2 - n1) / h1 = D1 / h1 * ((1 + z / 2) * n1 - (1 - z / 2) * n2) := by
  ring

/-- For z > 0, the upwind flux v·n1 − D1·(n2 − n1)/h1 equals (D1/h1)[(1 + z)·n1 − n2]. -/
theorem upwind_flux_in_weighted_form (z D1 h1 n1 n2 : ℝ) (hz : 0 < z) (hD1 : 0 < D1) (hh1 : 0 < h1) (hn1 : 0 < n1)
    (hn2 : 0 < n2) :
    z * D1 / h1 * n1 - D1 * (n2 - n1) / h1 = D1 / h1 * ((1 + z) * n1 - n2) := by
  ring

/-- With drift velocity −v1, the linear density nlin = S1·(x − L1)/(−v1) + S1·D1/v1² has the drift-diffusion flux S1·(x − L1), the steady flux for a constant source S1 and a closed boundary at L1. -/
theorem linear_density_carries_constant_source_flux (D1 S1 v1 L1 x nlin : ℝ) (hD1 : 0 < D1) (hS1 : 0 < S1) (hv1 : 0 < v1) (hL1 : 0 < L1)
    (hx : 0 < x) (hne : -v1 ≠ 0) (enlin : nlin = S1 * (x - L1) / (-v1) + S1 * D1 / v1 ^ 2) :
    (-v1) * nlin - D1 * deriv (fun x ↦ S1 * (x - L1) / (-v1) + S1 * D1 / v1 ^ 2) x = S1 * (x - L1) := by
  subst enlin
  have hder : HasDerivAt (fun x ↦ S1 * (x - L1) / (-v1) + S1 * D1 / v1 ^ 2) _ x :=
    ((((hasDerivAt_id' _).sub_const L1).const_mul S1).div_const (-v1)).add_const (S1 * D1 / v1 ^ 2)
  rw [hder.deriv]
  field_simp
  ring

end ScharfetterGummelCentralAndUpwindFluxes
